import Mathlib

/-!
# Overlap and dual-basis norm of four tetrahedral hydrogen 1s orbitals: forms for large separation

Four normalized hydrogen 1s orbitals, each proportional to exp(−r/a) about its own site, sit at the corners of a regular tetrahedron with H–H distance d. The symbol rho is the ratio ρ = d/a. Every pair has the same overlap integral, called s. The symbol sr is this overlap as a function of ρ, taken as given: exp(−ρ)(1 + ρ + ρ²/3).

The overlap matrix has 1 on the diagonal and s elsewhere, with eigenvalues 1 + 3s (once) and 1 − s (three times). The dual functions read off the coefficients of an expansion in the four orbitals. Ns is the squared norm of each dual function, a diagonal element of the inverse overlap matrix, taken as given: 1/(4(1 + 3s)) + 3/(4(1 − s)). Nlarge is its three-term approximation for large separation (small s), 1 + 3s² − 6s³.
-/

open Real

namespace OverlapAndDualBasisNormOf

/-- For ρ > 0, the overlap exp(−ρ)(1 + ρ + ρ²/3) equals ρ² exp(−ρ)/3 times the factor 1 + 3/ρ + 3/ρ². -/
theorem overlap_with_large_separation_factor_extracted (rho sr : ℝ) (hrho : 0 < rho) (esr : sr = exp (-rho) * (1 + rho + rho ^ 2 / 3)) :
    sr = rho ^ 2 * exp (-rho) / 3 * (1 + 3 / rho + 3 / rho ^ 2) := by
  subst esr
  field_simp
  ring

/-- For an overlap s > 0 with s ≠ 1, the expression Ns for the squared norm of a dual function equals the three-term form 1 + 3s² − 6s³ plus the exact remainder (s⁴/4)(81/(1 + 3s) + 3/(1 − s)). -/
theorem dual_norm_sq_eq_three_term_form_add_remainder (s Nlarge Ns : ℝ) (hs : 0 < s) (hne : 4 * (1 - s) ≠ 0) (hne1 : 1 - s ≠ 0)
    (eNlarge : Nlarge = 1 + 3 * s ^ 2 - 6 * s ^ 3)
    (eNs : Ns = 1 / (4 * (1 + 3 * s)) + 3 / (4 * (1 - s))) :
    Ns = Nlarge + s ^ 4 / 4 * (81 / (1 + 3 * s) + 3 / (1 - s)) := by
  subst eNs eNlarge
  field_simp
  ring

end OverlapAndDualBasisNormOf
